import Mathlib

/-!
# Sensitivity of inferred substrate parameters to field readings in a simulated MOS capacitor

A one-dimensional simulation of a MOS capacitor uses backward Euler time steps of equal length. In each step the total current density entering at the gate is taken as σE + γ(E − E′), where E and E′ are the fields at the substrate edge at the end and start of the step, σ is the substrate conductivity and γ its permittivity divided by the time step. Two steps, first and second, determine σ and γ.

The fields at the start and end are ea and eb for the first step, fa and fb for the second. The current densities are ka and kb. All six readings are assumed positive. Dt = eb(fb − fa) − fb(eb − ea) is the determinant of the two linear equations, assumed nonzero. St and Gt are the inferred values of σ and γ.
-/

open Real

namespace SensitivityOfInferredSubstrateParametersTo

/-- The derivative of the inferred conductivity with respect to the field at the end of the first step, with the other readings held fixed, is −(St + Gt)(fb − fa)/Dt. -/
theorem deriv_inferred_conductivity_wrt_first_step_end_field (ea eb fa fb ka kb Dt Gt St : ℝ) (hea : 0 < ea) (heb : 0 < eb) (hfa : 0 < fa)
    (hfb : 0 < fb) (hka : 0 < ka) (hkb : 0 < kb) (hne : Dt ≠ 0)
    (hne1 : eb * (fb - fa) - fb * (eb - ea) ≠ 0) (eDt : Dt = eb * (fb - fa) - fb * (eb - ea))
    (eGt : Gt = (eb * kb - fb * ka) / Dt) (eSt : St = (ka * (fb - fa) - kb * (eb - ea)) / Dt) :
    deriv (fun eb ↦ (ka * (fb - fa) - kb * (eb - ea)) / (eb * (fb - fa) - fb * (eb - ea))) eb = (-(St + Gt)) * (fb - fa) / Dt := by
  subst eSt eGt eDt
  have hder : HasDerivAt (fun eb ↦ (ka * (fb - fa) - kb * (eb - ea)) / (eb * (fb - fa) - fb * (eb - ea))) _ eb :=
    ((((hasDerivAt_id' _).sub_const ea).const_mul kb).const_sub (ka * (fb - fa))).fun_div (((hasDerivAt_id' _).mul_const (fb - fa)).fun_sub (((hasDerivAt_id' _).sub_const ea).const_mul fb)) hne1
  rw [hder.deriv]
  field_simp
  ring

/-- The derivative of the inferred permittivity divided by the time step with respect to the field at the start of the first step, with the other readings held fixed, is −fb·Gt/Dt. -/
theorem deriv_inferred_permittivity_per_time_step_wrt_first_step_start_field (ea eb fa fb ka kb Dt Gt : ℝ) (hea : 0 < ea) (heb : 0 < eb) (hfa : 0 < fa) (hfb : 0 < fb)
    (hka : 0 < ka) (hkb : 0 < kb) (hne : Dt ≠ 0) (hne1 : eb * (fb - fa) - fb * (eb - ea) ≠ 0)
    (eDt : Dt = eb * (fb - fa) - fb * (eb - ea)) (eGt : Gt = (eb * kb - fb * ka) / Dt) :
    deriv (fun ea ↦ (eb * kb - fb * ka) / (eb * (fb - fa) - fb * (eb - ea))) ea = (-fb) * Gt / Dt := by
  subst eGt eDt
  have hder : HasDerivAt (fun ea ↦ (eb * kb - fb * ka) / (eb * (fb - fa) - fb * (eb - ea))) _ ea :=
    (hasDerivAt_const _ (eb * kb - fb * ka)).fun_div ((((hasDerivAt_id' _).const_sub eb).const_mul fb).const_sub (eb * (fb - fa))) hne1
  rw [hder.deriv]
  field_simp
  ring

end SensitivityOfInferredSubstrateParametersTo
